import Mathlib

/-!
# Escape of a volatile complex from a cylindrical via with reactive walls

A volatile complex, made on the floor (z = 0) of a long cylindrical via with diameter ds and mouth at z = Ls, moves by isothermal Knudsen diffusion with mean speed vs and diffusion coefficient Ds. Walls re-emit by the cosine law; each side-wall hit deposits it with small probability bs. Its density obeys ∂n/∂t = Ds·∂²n/∂z² − ks·n, with loss rate constant ks = bs·vs/ds, inverse decay length ka = √(ks/Ds) and Thiele modulus φ = ka·Ls. Gs is the production rate per floor area. With an inert floor and n(Ls) = 0, the escape probability is 1/cosh φ. Alternatively, the floor takes up h₀·n(0) and the mouth passes h₁·n(Ls) per area and time, with et = h₀/(Ds·ka) and ep = Ds·ka/h₁. Taken as given are the wall flux n·vs/4 and, per flight, the mean square axial step 2ds²/3 and mean duration ds/vs.
-/

open Real

namespace EscapeOfAVolatileComplexFrom

/-- The wall flux per unit density, vs/4, times the circumference π·ds and divided by the cross-section π·ds²/4 equals vs/ds, the rate at which one molecule hits the side wall. -/
theorem wall_hit_rate_per_molecule (ds vs : ℝ) (hds : 0 < ds) (hvs : 0 < vs) :
    vs / 4 * π * ds / (π * ds ^ 2 / 4) = vs / ds := by
  field_simp

/-- The mean square axial step 2ds²/3 divided by twice the mean flight duration ds/vs equals vs·ds/3, the Knudsen diffusion coefficient. -/
theorem knudsen_coefficient_from_step_and_flight_time (ds vs : ℝ) (hds : 0 < ds) (hvs : 0 < vs) :
    2 * ds ^ 2 / 3 / (2 * ds / vs) = vs * ds / 3 := by
  field_simp

/-- For the density profile n(z) = Gs·sinh(ka·(Ls − z))/(Ds·ka·cosh(ka·Ls)), the diffusive flux −Ds·dn/dz at the floor equals the production rate Gs. -/
theorem steady_profile_floor_flux_eq_production_rate (Ds Ls ka Gs : ℝ) (hDs : 0 < Ds) (hLs : 0 < Ls) (hka : 0 < ka) (hGs : 0 < Gs) :
    (-Ds) * deriv (fun z ↦ Gs * sinh (ka * (Ls - z)) / (Ds * ka * cosh (ka * Ls))) 0 = Gs := by
  have hder : HasDerivAt (fun z ↦ Gs * sinh (ka * (Ls - z)) / (Ds * ka * cosh (ka * Ls))) _ 0 :=
    ((((hasDerivAt_id' _).const_sub Ls).const_mul ka).sinh.const_mul Gs).div_const (Ds * ka * cosh (ka * Ls))
  rw [hder.deriv]
  field_simp
  ring

/-- The deposition rate per unit wall area and unit density, bs·vs/4, divided by the product of the diffusion coefficient vs·ds/3 and the inverse decay length √(3bs)/ds equals √(3bs)/4. -/
theorem wall_deposition_rate_prefactor (ds vs bs : ℝ) (hds : 0 < ds) (hvs : 0 < vs) (hbs : 0 < bs) :
    bs * vs / 4 / (vs * ds / 3 * √(3 * bs) / ds) = √(3 * bs) / 4 := by
  grind

/-- For the escape probability P = 1/cosh φ with φ = Ls·√(ks/Ds), the quantity −∂(ln P)/∂ks, which is the mean exit time of the escaping molecules, equals (Ls²/(2Ds))·(tanh φ)/φ. -/
theorem mean_exit_time_from_log_derivative_of_escape_probability (ks Ds Ls : ℝ) (hks : 0 < ks) (hDs : 0 < Ds) (hLs : 0 < Ls) :
    -deriv (fun ks ↦ log (1 / cosh (Ls * √(ks / Ds)))) ks = Ls ^ 2 / (2 * Ds) * tanh (Ls * √(ks / Ds)) / (Ls * √(ks / Ds)) := by
  have hder : HasDerivAt (fun ks ↦ log (1 / cosh (Ls * √(ks / Ds)))) _ ks :=
    ((hasDerivAt_const _ 1).fun_div ((((hasDerivAt_id' _).div_const Ds).sqrt (by positivity)).const_mul Ls).cosh (by positivity)).log (by positivity)
  rw [hder.deriv]
  simp only [Real.sinh_eq, Real.cosh_eq, Real.tanh_eq_sinh_div_cosh]
  field_simp
  ring

/-- The hit rate vs/ds times the mean exit time for inert walls, Ls²/(2Ds) with Ds = vs·ds/3, equals 3/2 times the square of the aspect ratio Ls/ds. -/
theorem mean_wall_hits_in_inert_via (ds vs Ls : ℝ) (hds : 0 < ds) (hvs : 0 < vs) (hLs : 0 < Ls) :
    vs / ds * Ls ^ 2 / (2 * vs * ds / 3) = 3 * (Ls / ds) ^ 2 / 2 := by
  field_simp

/-- For the profile n(z) = sinh(ka·(Ls − z)) + ep·cosh(ka·(Ls − z)), the sum of diffusive flux and uptake at the floor divided by Ds·ka, namely −(dn/dz)/ka + et·n at z = 0, equals (1 + ep·et)·cosh(ka·Ls) + (ep + et)·sinh(ka·Ls). -/
theorem floor_balance_with_reactive_floor_and_finite_mouth_conductance (Ls ka ep et : ℝ) (hLs : 0 < Ls) (hka : 0 < ka) (hep : 0 < ep) (het : 0 < et) :
    (-deriv (fun z ↦ sinh (ka * (Ls - z)) + ep * cosh (ka * (Ls - z))) 0) / ka + et * (sinh (ka * (Ls - 0)) + ep * cosh (ka * (Ls - 0))) = (1 + ep * et) * cosh (ka * Ls) + (ep + et) * sinh (ka * Ls) := by
  have hder : HasDerivAt (fun z ↦ sinh (ka * (Ls - z)) + ep * cosh (ka * (Ls - z))) _ 0 :=
    (((hasDerivAt_id' _).const_sub Ls).const_mul ka).sinh.fun_add ((((hasDerivAt_id' _).const_sub Ls).const_mul ka).cosh.const_mul ep)
  rw [hder.deriv]
  field_simp
  ring

end EscapeOfAVolatileComplexFrom
